import Mathlib

/-!
# Surface depletion and the inhibition of cobalt deposition by zinc

Cobalt and zinc deposit together from their divalent ions at fixed potential. Each ion is reduced in two irreversible one-electron steps through an adsorbed intermediate, and both intermediates compete for the same surface sites. The ions arrive by steady diffusion through a stagnant layer.

For cobalt (a) and zinc (b), the site ratio is the adsorption rate constant times the bulk concentration, divided by the rate constant of the second step. For cobalt (eA) and zinc (eB), the depletion number is the adsorption rate constant times the layer thickness, divided by the diffusion coefficient. The surface concentrations of cobalt and zinc, divided by their bulk values, are x and y. The reciprocal of the fraction of free sites is u, and p = u + eA is used for the case eA = eB.
-/

open Real

namespace SurfaceDepletionAndTheInhibitionOf

/-- The relative surface concentration u/(u + eA) of cobalt satisfies the balance between diffusive supply and deposition. -/
theorem cobalt_surface_concentration_satisfies_supply_balance (eA u : ℝ) (heA : 0 < eA) (hu : 0 < u) :
    1 - u / (u + eA) = eA * (u / (u + eA)) / u := by
  field_simp
  ring

/-- At the bulk concentrations, the reaction order of cobalt deposition in cobalt is (1 + b)/(1 + a + b). -/
theorem cobalt_rate_order_in_cobalt (a b : ℝ) (ha : 0 < a) (hb : 0 < b) :
    deriv (fun x ↦ log (x / (1 + a * x + b * 1))) 1 = (1 + b) / (1 + a + b) := by
  have hder : HasDerivAt (fun x ↦ log (x / (1 + a * x + b * 1))) _ 1 :=
    ((hasDerivAt_id' _).fun_div ((((hasDerivAt_id' _).const_mul a).const_add 1).add_const (b * 1)) (by positivity)).log (by positivity)
  rw [hder.deriv]
  field_simp
  ring

/-- At the bulk concentrations, the reaction order of cobalt deposition in zinc is −b/(1 + a + b). -/
theorem cobalt_rate_order_in_zinc (a b : ℝ) (ha : 0 < a) (hb : 0 < b) :
    deriv (fun y ↦ log (1 / (1 + a * 1 + b * y))) 1 = (-b) / (1 + a + b) := by
  have hder : HasDerivAt (fun y ↦ log (1 / (1 + a * 1 + b * y))) _ 1 :=
    ((hasDerivAt_const _ 1).fun_div (((hasDerivAt_id' _).const_mul b).const_add (1 + a * 1)) (by positivity)).log (by positivity)
  rw [hder.deriv]
  field_simp
  ring

/-- The first-order relative correction for depletion to the fraction of the cobalt rate that survives the addition of zinc can be written in a compact form, in which the cobalt term carries the factor 1 + b − a². -/
theorem first_order_depletion_correction_simplified (a b eA eB : ℝ) (ha : 0 < a) (hb : 0 < b) (heA : 0 < eA) (heB : 0 < eB) :
    b * eB / (1 + a + b) ^ 2 + eA * (1 / (1 + a) ^ 2 - (1 + b) / (1 + a + b) ^ 2) = b / (1 + a + b) ^ 2 * (eB + eA * (1 + b - a ^ 2) / (1 + a) ^ 2) := by
  field_simp
  ring

/-- For equal depletion numbers, the site balance gives the sum of the two site ratios as p − p/(p − eA). One plus this sum, divided by p, equals 1 − eA/(p(p − eA)). -/
theorem site_ratio_relation_for_equal_depletion_numbers (eA p : ℝ) (heA : 0 < eA) (hp : 0 < p) (hne : p - eA ≠ 0) (hne1 : p * (p - eA) ≠ 0) :
    (1 + (p - p / (p - eA))) / p = 1 - eA / (p * (p - eA)) := by
  field_simp
  ring

end SurfaceDepletionAndTheInhibitionOf
